import Mathlib

/-!
# Screening of a random donor layer by a two-dimensional electron gas

A thin two-dimensional electron gas lies at distance b from a parallel plane of randomly placed ionised donors with mean sheet density p. The dielectric constant κ is uniform, and w = e²/(2ε₀κ). The density of states per unit area and energy is g. In linear screening the electron density follows the local potential energy, and w·g is the screening wave number.

At wave number q, u is the Fourier component of the donor density fluctuation, and Vlin and nlin are those of the electron potential energy and the electron density in linear screening. The ratio of q to w·g is x. The scaled wave number is k = q·b. With lengths in units of b and densities in units of √p/b, nu and xi are the Fourier components of the electron density and the donor fluctuation. The components u, nu and xi are taken as real and positive.
-/

open Real

namespace ScreeningOfARandomDonorLayer

/-- The linear-screening potential energy Vlin and the electron response nlin = −g·Vlin satisfy the electrostatic relation that gives the potential energy in the electron plane from the electron and donor density fluctuations. -/
theorem linear_screening_solves_electrostatic_relation (q b w g u Vlin nlin : ℝ) (hq : 0 < q) (hb : 0 < b) (hw : 0 < w) (hg : 0 < g)
    (hu : 0 < u) (eVlin : Vlin = (-w) * exp ((-q) * b) * u / (q + w * g))
    (enlin : nlin = (-g) * Vlin) :
    w / q * (nlin - exp ((-q) * b) * u) = Vlin := by
  subst enlin eVlin
  field_simp
  ring

/-- For a positive ratio x of wave number to screening wave number, the product of 1 − 2x and (1 + x)² equals 1 − 3x² − 2x³. -/
theorem screening_factor_product_expansion (x : ℝ) (hx : 0 < x) :
    (1 - 2 * x) * (1 + x) ^ 2 = 1 - 3 * x ^ 2 - 2 * x ^ 3 := by
  ring

/-- With wave number k/b and the densities written in scaled form, the electrostatic expression for the potential energy component equals b²·w·√p times the scaled expression (nu − e^(−k)·xi)/k. -/
theorem electrostatic_expression_in_scaled_quantities (b w k p nu xi : ℝ) (hb : 0 < b) (hw : 0 < w) (hk : 0 < k) (hp : 0 < p) (hnu : 0 < nu)
    (hxi : 0 < xi) :
    w / (k / b) * √p * b * (nu - exp (-k) * xi) = b ^ 2 * w * √p * (nu - exp (-k) * xi) / k := by
  field_simp

end ScreeningOfARandomDonorLayer
